import Mathlib

/-!
# Leakage and scope resistance in a Sawyer–Tower measurement

A leaky capacitor film is in series with a reference capacitor, which has a resistance across it. The film is modelled as linear, with leakage current density proportional to the field. The field at time t is Es·sin(w·t), with amplitude Es and angular frequency w. The film's permittivity is ka − i·kb for the time factor exp(i·w·t), vacuum permittivity included, and sg is its leakage conductivity.

Sl is the charge on the reference capacitor at time t, divided by the film's area. In it, u is the coefficient of sin(w·t) and −v that of cos(w·t). T1 is the resistance times the reference capacitance.
-/

open Real

namespace LeakageAndScopeResistanceInA

/-- The time derivative of ka·Es·sin(w·t) − Es·(kb + sg/w)·cos(w·t) is the leakage current density plus the time derivative of the film's dielectric displacement. -/
theorem total_current_eq_leakage_add_dielectric_current (w t Es ka kb sg : ℝ) (hw : 0 < w) (ht : 0 < t) (hEs : 0 < Es) (hka : 0 < ka)
    (hkb : 0 < kb) (hsg : 0 < sg) :
    deriv (fun t ↦ ka * Es * sin (w * t) - Es * (kb + sg / w) * cos (w * t)) t = sg * Es * sin (w * t) + deriv (fun t ↦ ka * Es * sin (w * t) - kb * Es * cos (w * t)) t := by
  have hder1 : HasDerivAt (fun t ↦ ka * Es * sin (w * t) - Es * (kb + sg / w) * cos (w * t)) _ t :=
    (((hasDerivAt_id' _).const_mul w).sin.const_mul (ka * Es)).fun_sub (((hasDerivAt_id' _).const_mul w).cos.const_mul (Es * (kb + sg / w)))
  have hder2 : HasDerivAt (fun t ↦ ka * Es * sin (w * t) - kb * Es * cos (w * t)) _ t :=
    (((hasDerivAt_id' _).const_mul w).sin.const_mul (ka * Es)).fun_sub (((hasDerivAt_id' _).const_mul w).cos.const_mul (kb * Es))
  rw [hder1.deriv, hder2.deriv]
  field_simp
  ring

/-- The charge per film area with sine coefficient u − v/(w·T1) and cosine coefficient −(v + u/(w·T1)) has a time derivative equal to that of the reference capacitor's charge per film area plus Sl/T1, the resistor current per film area. -/
theorem deriv_corrected_charge_eq_capacitor_add_resistor_current (w t u v T1 Sl : ℝ) (hw : 0 < w) (ht : 0 < t) (hu : 0 < u) (hv : 0 < v) (hT1 : 0 < T1)
    (eSl : Sl = u * sin (w * t) - v * cos (w * t)) :
    deriv (fun t ↦ (u - v / (w * T1)) * sin (w * t) - (v + u / (w * T1)) * cos (w * t)) t = deriv (fun t ↦ u * sin (w * t) - v * cos (w * t)) t + Sl / T1 := by
  subst eSl
  have hder1 : HasDerivAt (fun t ↦ (u - v / (w * T1)) * sin (w * t) - (v + u / (w * T1)) * cos (w * t)) _ t :=
    (((hasDerivAt_id' _).const_mul w).sin.const_mul (u - v / (w * T1))).fun_sub (((hasDerivAt_id' _).const_mul w).cos.const_mul (v + u / (w * T1)))
  have hder2 : HasDerivAt (fun t ↦ u * sin (w * t) - v * cos (w * t)) _ t :=
    (((hasDerivAt_id' _).const_mul w).sin.const_mul u).fun_sub (((hasDerivAt_id' _).const_mul w).cos.const_mul v)
  rw [hder1.deriv, hder2.deriv]
  field_simp
  ring

end LeakageAndScopeResistanceInA
